import Mathlib

/-!
# Critical ratios of two model equations of state

Classical fluids sharing one pair-potential shape, with energy scale ε and length scale σ, have a reduced pressure p* = pσ³/ε depending only on the reduced temperature t = kT/ε and reduced density n (number density times σ³). This scaled form alone does not fix the critical ratio, the value of p*/(nt) where ∂p*/∂n = ∂²p*/∂n² = 0 at fixed t. Two models with positive constants A and C are compared.

The van der Waals model is p* = nt/(1 − Cn) − An², with critical point n = 1/(3C), t = 8A/(27C). The cubic model is p* = nt − An² + Ctn³, with critical point n = 1/√(3C), t = A/√(3C). These coordinates are taken as given. The variable rho is the reduced density n; the hypothesis hne says that the denominator 1 − Cn is nonzero at n = 1/(3C).
-/

open Real

namespace CriticalRatiosOfTwoModelEquations

/-- In the van der Waals model at fixed reduced temperature t = 8A/(27C), the derivative of the reduced pressure with respect to the reduced density vanishes at the density 1/(3C). -/
theorem van_der_waals_isotherm_slope_zero_at_critical_point (A C : ℝ) (hA : 0 < A) (hC : 0 < C) (hne : 1 - C * (1 / (3 * C)) ≠ 0) :
    deriv (fun rho ↦ rho * (8 * A / (27 * C)) / (1 - C * rho) - A * rho ^ 2) (1 / (3 * C)) = 0 := by
  have hder : HasDerivAt (fun rho ↦ rho * (8 * A / (27 * C)) / (1 - C * rho) - A * rho ^ 2) _ (1 / (3 * C)) :=
    (((hasDerivAt_id' _).mul_const (8 * A / (27 * C))).fun_div (((hasDerivAt_id' _).const_mul C).const_sub 1) (by positivity)).fun_sub (((hasDerivAt_id' _).fun_pow 2).const_mul A)
  rw [hder.deriv]
  grind

/-- In the van der Waals model, the ratio p*/(nt) at n = 1/(3C) and t = 8A/(27C) equals 3/8 for any positive A and C. -/
theorem van_der_waals_critical_ratio_eq_three_eighths (A C : ℝ) (hA : 0 < A) (hC : 0 < C) (hne : 1 - C * (1 / (3 * C)) ≠ 0) :
    (1 / (3 * C) * (8 * A / (27 * C)) / (1 - C * (1 / (3 * C))) - A * (1 / (3 * C)) ^ 2) / (1 / (3 * C) * (8 * A / (27 * C))) = 3 / 8 := by
  field_simp
  ring

/-- In the cubic model p* = nt − An² + Ctn³, the ratio p*/(nt) at n = 1/√(3C) and t = A/√(3C) equals 1/3 for any positive A and C. -/
theorem cubic_model_critical_ratio_eq_one_third (A C : ℝ) (hA : 0 < A) (hC : 0 < C) :
    (1 / √(3 * C) * (A / √(3 * C)) - A * (1 / √(3 * C)) ^ 2 + C * (A / √(3 * C)) * (1 / √(3 * C)) ^ 3) / (1 / √(3 * C) * (A / √(3 * C))) = 1 / 3 := by
  field_simp
  rw [Real.sq_sqrt (by positivity)]
  ring

end CriticalRatiosOfTwoModelEquations
